import Mathlib

/-!
# Thermal warpage of a symmetric board with unequal copper coverage

A free, linear elastic, initially flat Kirchhoff plate has a mirror-symmetric body (biaxial stretching stiffness A, bending stiffness D) and copper sheets of stretching stiffness S(1±dx) at heights ±zx. Uniform heating creates the copper-minus-body mismatch strain ε and curvature ε·Fx/zx, or ε·fx·dx/zx = ε·dx·Lz to first order in the imbalance dx. Here sx=2S/A, gx=A·zx²/D, and rx=√(D/A) is the body's radius of gyration; bx is the product of copper's shares of the stretching and bending stiffnesses.

For stiff copper, vx=1/sx and Fv=Fx/vx. For a homogeneous body of thickness h faced with copper of thickness tx, instead vx=1/h, the curvature is ε·vx²·Kv, and h0x is the body thickness at which sx=1.

For a von Kármán disc with common Poisson ratio nux and deflection assumed quadratic, the scaled dome curvature k and load p satisfy p=k+(1−nux)k³.
-/

open Real

namespace ThermalWarpageOfASymmetricBoard

/-- The dimensionless curvature Fx of the sheet model equals its first-order term fx·dx divided by 1 − bx·dx². -/
theorem curvature_in_terms_of_first_order_response (sx gx dx Fx bx fx : ℝ) (hsx : 0 < sx) (hgx : 0 < gx) (hdx : 0 < dx)
    (hne : 1 + (1 + gx) * sx + gx * sx ^ 2 * (1 - dx ^ 2) ≠ 0) (hne1 : 1 - bx * dx ^ 2 ≠ 0)
    (eFx : Fx = gx * sx * dx / (1 + (1 + gx) * sx + gx * sx ^ 2 * (1 - dx ^ 2)))
    (ebx : bx = sx / (1 + sx) * gx * sx / (1 + gx * sx))
    (efx : fx = gx * sx / ((1 + sx) * (1 + gx * sx))) :
    Fx = fx * dx / (1 - bx * dx ^ 2) := by
  subst efx ebx eFx
  field_simp
  ring

/-- The derivative of the dimensionless curvature with respect to the stiffness ratio sx, taken at sx = 0, is gx·dx. -/
theorem curvature_slope_at_zero_copper_stiffness (gx dx : ℝ) (hgx : 0 < gx) (hdx : 0 < dx)
    (hne : 1 + (1 + gx) * 0 + gx * 0 ^ 2 * (1 - dx ^ 2) ≠ 0) :
    deriv (fun sx ↦ gx * sx * dx / (1 + (1 + gx) * sx + gx * sx ^ 2 * (1 - dx ^ 2))) 0 = gx * dx := by
  have hder : HasDerivAt (fun sx ↦ gx * sx * dx / (1 + (1 + gx) * sx + gx * sx ^ 2 * (1 - dx ^ 2))) _ 0 :=
    (((hasDerivAt_id' _).const_mul gx).mul_const dx).fun_div ((((hasDerivAt_id' _).const_mul (1 + gx)).const_add 1).fun_add ((((hasDerivAt_id' _).fun_pow 2).const_mul gx).mul_const (1 - dx ^ 2))) (by positivity)
  rw [hder.deriv]
  ring

/-- At stiffness ratio sx = 1/vx, the dimensionless curvature equals vx·Fv, where Fv = gx·dx/(vx² + (1 + gx)·vx + gx·(1 − dx²)). -/
theorem curvature_in_inverse_stiffness_ratio (gx vx dx Fv : ℝ) (hgx : 0 < gx) (hvx : 0 < vx) (hdx : 0 < dx)
    (hne : vx ^ 2 + (1 + gx) * vx + gx * (1 - dx ^ 2) ≠ 0)
    (hne1 : 1 + (1 + gx) * (1 / vx) + gx * (1 / vx) ^ 2 * (1 - dx ^ 2) ≠ 0)
    (eFv : Fv = gx * dx / (vx ^ 2 + (1 + gx) * vx + gx * (1 - dx ^ 2))) :
    gx * (1 / vx) * dx / (1 + (1 + gx) * (1 / vx) + gx * (1 / vx) ^ 2 * (1 - dx ^ 2)) = vx * Fv := by
  subst eFv
  field_simp

/-- For dx² ≠ 1, the expression for Fv at vx = 1/sx = 0 equals dx/(1 − dx²), independently of gx. -/
theorem stiff_copper_coefficient (gx dx : ℝ) (hgx : 0 < gx) (hdx : 0 < dx)
    (hne : 0 ^ 2 + (1 + gx) * 0 + gx * (1 - dx ^ 2) ≠ 0) (hne1 : 1 - dx ^ 2 ≠ 0) :
    gx * dx / (0 ^ 2 + (1 + gx) * 0 + gx * (1 - dx ^ 2)) = dx / (1 - dx ^ 2) := by
  field_simp
  ring

/-- At the stiffness ratio sx = 1/√gx, the first-order response fx takes the value gx/(1 + √gx)². -/
theorem first_order_response_at_crossover_stiffness (gx : ℝ) (hgx : 0 < gx) :
    gx * (1 / √gx) / ((1 + 1 / √gx) * (1 + gx * (1 / √gx))) = gx / (1 + √gx) ^ 2 := by
  grind

/-- With gx = zx²/rx², the first-order curvature per unit imbalance and mismatch strain, fx/zx, equals Lz = sx·zx/((1 + sx)(rx² + sx·zx²)). -/
theorem first_order_curvature_in_terms_of_lever_arm (zx sx rx Lz : ℝ) (hzx : 0 < zx) (hsx : 0 < sx) (hrx : 0 < rx)
    (eLz : Lz = sx * zx / ((1 + sx) * (rx ^ 2 + sx * zx ^ 2))) :
    zx ^ 2 / rx ^ 2 * sx / ((1 + sx) * (1 + zx ^ 2 / rx ^ 2 * sx)) / zx = Lz := by
  subst eLz
  field_simp

/-- At fixed sx and rx, the derivative of Lz with respect to the lever arm zx vanishes at zx = rx/√sx. -/
theorem first_order_curvature_stationary_in_lever_arm (sx rx : ℝ) (hsx : 0 < sx) (hrx : 0 < rx) :
    1 + deriv (fun zx ↦ sx * zx / ((1 + sx) * (rx ^ 2 + sx * zx ^ 2))) (rx / √sx) = 1 := by
  have hder : HasDerivAt (fun zx ↦ sx * zx / ((1 + sx) * (rx ^ 2 + sx * zx ^ 2))) _ (rx / √sx) :=
    ((hasDerivAt_id' _).const_mul sx).fun_div (((((hasDerivAt_id' _).fun_pow 2).const_mul sx).const_add (rx ^ 2)).const_mul (1 + sx)) (by positivity)
  rw [hder.deriv]
  grind

/-- The first-order response fx multiplied by 1 + sx equals 1/(1 + 1/(gx·sx)), where gx·sx is the ratio of the sheets' bending stiffness to the body's. -/
theorem first_order_response_in_bending_stiffness_ratio (sx gx fx : ℝ) (hsx : 0 < sx) (hgx : 0 < gx)
    (efx : fx = gx * sx / ((1 + sx) * (1 + gx * sx))) :
    fx * (1 + sx) = 1 / (1 + 1 / (gx * sx)) := by
  subst efx
  field_simp
  ring

/-- For a homogeneous body of thickness 1/vx with copper layers of thickness tx, the curvature per unit mismatch strain equals vx²·Kv, with Kv the stated rational function of vx. -/
theorem curvature_in_inverse_body_thickness (vx tx h0x dx Kv : ℝ) (hvx : 0 < vx) (htx : 0 < tx) (hh0x : 0 < h0x) (hdx : 0 < dx)
    (hne : 1 + 4 * h0x * vx + 6 * h0x * tx * vx ^ 2 + 4 * h0x * tx ^ 2 * vx ^ 3 + h0x ^ 2 * vx ^ 2 * (3 * (1 - dx ^ 2) * (1 + vx * tx) ^ 2 + tx ^ 2 * vx ^ 2) ≠ 0)
    (hne1 : (1 / vx) ^ 4 + 4 * h0x * (1 / vx) ^ 3 + 6 * h0x * tx * (1 / vx) ^ 2 + 4 * h0x * tx ^ 2 * (1 / vx) + h0x ^ 2 * (3 * (1 - dx ^ 2) * (1 / vx + tx) ^ 2 + tx ^ 2) ≠ 0)
    (eKv : Kv = 6 * dx * h0x * (1 + vx * tx) / (1 + 4 * h0x * vx + 6 * h0x * tx * vx ^ 2 + 4 * h0x * tx ^ 2 * vx ^ 3 + h0x ^ 2 * vx ^ 2 * (3 * (1 - dx ^ 2) * (1 + vx * tx) ^ 2 + tx ^ 2 * vx ^ 2))) :
    6 * dx * h0x * (1 / vx) * (1 / vx + tx) / ((1 / vx) ^ 4 + 4 * h0x * (1 / vx) ^ 3 + 6 * h0x * tx * (1 / vx) ^ 2 + 4 * h0x * tx ^ 2 * (1 / vx) + h0x ^ 2 * (3 * (1 - dx ^ 2) * (1 / vx + tx) ^ 2 + tx ^ 2)) = vx ^ 2 * Kv := by
  subst eKv
  field_simp

/-- At the critical scaled dome curvature k = 1/√(1 + nux), the load p = k + (1 − nux)k³ equals 2/(√(1 + nux))³. -/
theorem load_at_critical_dome_curvature (nux : ℝ) (hnux : 0 < nux) :
    1 / √(1 + nux) + (1 - nux) * (1 / √(1 + nux)) ^ 3 = 2 / (√(1 + nux)) ^ 3 := by
  field_simp
  rw [Real.sq_sqrt (by positivity)]
  ring

end ThermalWarpageOfASymmetricBoard
